import Mathlib

/-!
# Output noise and column settling in a two-capacitor global-shutter pixel

A global-shutter pixel holds its signal level on a capacitor C1 and its reset level on a capacitor C2. The column first reads C2 alone; then a switch joins the capacitors and stays closed during a second reading. The output is the difference of the two readings, with gain C1/(C1 + C2). The capacitors are linear and do not leak, and the switches inject no charge. th is the Boltzmann constant times the temperature.

The noise variance is that of a column slow enough to average out the noise of charge redistribution. For the settling, t is the time since joining, ta the switch resistance times the series capacitance of C1 and C2, and tc the time constant of the column, a first-order low-pass filter. f is the fraction of the mean change in column output that is still missing at t.
-/

open Real

namespace OutputNoiseAndColumnSettlingIn

/-- The squared gain C1/(C1 + C2) times the input-referred thermal noise variance th (1/C1 + 1/C2) gives the output variance th C1/(C2 (C1 + C2)). -/
theorem output_noise_variance_from_gain_and_input_noise (C1 C2 th : ℝ) (hC1 : 0 < C1) (hC2 : 0 < C2) (hth : 0 < th) :
    (C1 / (C1 + C2)) ^ 2 * th * (1 / C1 + 1 / C2) = th * C1 / (C2 * (C1 + C2)) := by
  field_simp
  ring

/-- For unequal time constants ta and tc, the unsettled fraction f = (tc exp(−t/tc) − ta exp(−t/ta))/(tc − ta) satisfies the column's low-pass equation tc df/dt = exp(−t/ta) − f. -/
theorem unsettled_fraction_satisfies_low_pass_equation (ta tc t f : ℝ) (hta : 0 < ta) (htc : 0 < tc) (ht : 0 < t) (hne : tc - ta ≠ 0)
    (ef : f = (tc * exp ((-t) / tc) - ta * exp ((-t) / ta)) / (tc - ta)) :
    tc * deriv (fun t ↦ (tc * exp ((-t) / tc) - ta * exp ((-t) / ta)) / (tc - ta)) t = exp ((-t) / ta) - f := by
  subst ef
  have hder : HasDerivAt (fun t ↦ (tc * exp ((-t) / tc) - ta * exp ((-t) / ta)) / (tc - ta)) _ t :=
    ((((hasDerivAt_id' _).fun_neg.div_const tc).exp.const_mul tc).fun_sub (((hasDerivAt_id' _).fun_neg.div_const ta).exp.const_mul ta)).div_const (tc - ta)
  rw [hder.deriv]
  field_simp
  ring

end OutputNoiseAndColumnSettlingIn
